import Mathlib

/-!
# Net defect density from a small interstitial shift

Ions implanted into a solid set off recoils, each of which leaves a vacancy where it started and an interstitial where it stops. The vacancy density at depth x is taken as the Gaussian p·exp(−(x − r)²/(2s²)), where p is the peak density, r the depth of the peak and s the standard deviation. The interstitial density is taken as the same curve moved deeper by the distance d. The net density is interstitials minus vacancies. For d much smaller than s it is approximated to first order in d by −d times the derivative of the vacancy density with respect to x. The quantities r, s, d and p are positive.
-/

open Real

namespace NetDefectDensityFromASmall

/-- At depth r + s, one standard deviation deeper than the vacancy peak, the first-order net density is d·p·e^(−1/2)/s, an excess of interstitials. -/
theorem net_density_one_width_deeper_than_peak (r s d p : ℝ) (hr : 0 < r) (hs : 0 < s) (hd : 0 < d) (hp : 0 < p) :
    (-d) * deriv (fun x ↦ p * exp ((-(x - r) ^ 2) / (2 * s ^ 2))) (r + s) = d * p * exp ((-1) / 2) / s := by
  have hder : HasDerivAt (fun x ↦ p * exp ((-(x - r) ^ 2) / (2 * s ^ 2))) _ (r + s) :=
    ((((hasDerivAt_id' _).sub_const r).fun_pow 2).fun_neg.div_const (2 * s ^ 2)).exp.const_mul p
  rw [hder.deriv]
  grind

/-- At depth r − s, one standard deviation shallower than the vacancy peak, the first-order net density is −d·p·e^(−1/2)/s, a deficit of interstitials. -/
theorem net_density_one_width_shallower_than_peak (r s d p : ℝ) (hr : 0 < r) (hs : 0 < s) (hd : 0 < d) (hp : 0 < p) :
    (-d) * deriv (fun x ↦ p * exp ((-(x - r) ^ 2) / (2 * s ^ 2))) (r - s) = (-d) * p * exp ((-1) / 2) / s := by
  have hder : HasDerivAt (fun x ↦ p * exp ((-(x - r) ^ 2) / (2 * s ^ 2))) _ (r - s) :=
    ((((hasDerivAt_id' _).sub_const r).fun_pow 2).fun_neg.div_const (2 * s ^ 2)).exp.const_mul p
  rw [hder.deriv]
  grind

end NetDefectDensityFromASmall
